import Mathlib

/-!
# Temperature trace of an ALD calorimeter with heat loss

A calorimeter carries the growth surface during atomic layer deposition. It has uniform temperature, constant heat capacity Cq and constant conductance Gq to a fixed-temperature bath. From time t = 0 the precursor pressure is constant, and initially free sites react irreversibly with first-order rate constant kq, releasing heat Qs at saturation. The only heating power is Qs·kq·exp(−kq·t). The temperature rise th above the bath starts at zero.

With relaxation time τ = Cq/Gq, the dimensionless variables are time x = t/τ, rate ratio r = kq·τ and rise u = Cq·th/Qs. For r ≠ 1 the trace is u(x;r) = r/(r−1)·(exp(−x) − exp(−r·x)). For a record ending at x = w, Rw denotes the fraction missing from the full area Qs/Gq under th against t, given in closed form.
-/

open Real

namespace TemperatureTraceOfAnAldCalorimeter

/-- For r = kq·Cq/Gq ≠ 1 and t > 0, the temperature rise th = (Qs/Cq)·u(t·Gq/Cq; r) satisfies the heat balance Cq·d(th)/dt + Gq·th = Qs·kq·exp(−kq·t). -/
theorem temperature_rise_satisfies_heat_balance (Qs Cq Gq kq t th : ℝ) (hQs : 0 < Qs) (hCq : 0 < Cq) (hGq : 0 < Gq) (hkq : 0 < kq)
    (ht : 0 < t) (hne : kq * Cq / Gq - 1 ≠ 0)
    (eth : th = Qs / Cq * (kq * Cq / Gq / (kq * Cq / Gq - 1) * (exp (-(t * Gq / Cq)) - exp ((-(kq * Cq / Gq)) * (t * Gq / Cq))))) :
    Cq * deriv (fun t ↦ Qs / Cq * (kq * Cq / Gq / (kq * Cq / Gq - 1) * (exp (-(t * Gq / Cq)) - exp ((-(kq * Cq / Gq)) * (t * Gq / Cq))))) t + Gq * th = Qs * kq * exp ((-kq) * t) := by
  subst eth
  have hder : HasDerivAt (fun t ↦ Qs / Cq * (kq * Cq / Gq / (kq * Cq / Gq - 1) * (exp (-(t * Gq / Cq)) - exp ((-(kq * Cq / Gq)) * (t * Gq / Cq))))) _ t :=
    (((((hasDerivAt_id' _).mul_const Gq).div_const Cq).fun_neg.exp.fun_sub ((((hasDerivAt_id' _).mul_const Gq).div_const Cq).const_mul (-(kq * Cq / Gq))).exp).const_mul (kq * Cq / Gq / (kq * Cq / Gq - 1))).const_mul (Qs / Cq)
  rw [hder.deriv]
  grind

/-- For positive r ≠ 1 and x > 0, the trace u(x;r) satisfies the dimensionless heat balance du/dx + u = r·exp(−r·x). -/
theorem trace_satisfies_dimensionless_heat_balance (r x u : ℝ) (hr : 0 < r) (hx : 0 < x) (hne : r - 1 ≠ 0)
    (eu : u = r / (r - 1) * (exp (-x) - exp ((-r) * x))) :
    deriv (fun x ↦ r / (r - 1) * (exp (-x) - exp ((-r) * x))) x + u = r * exp ((-r) * x) := by
  subst eu
  have hder : HasDerivAt (fun x ↦ r / (r - 1) * (exp (-x) - exp ((-r) * x))) _ x :=
    ((hasDerivAt_id' _).fun_neg.exp.fun_sub ((hasDerivAt_id' _).const_mul (-r)).exp).const_mul (r / (r - 1))
  rw [hder.deriv]
  field_simp
  ring

/-- For positive r ≠ 1 and x > 0, the traces at the reciprocal rate ratios r and 1/r are related by u(x;r) = r·u(r·x; 1/r). -/
theorem trace_reciprocity_between_fast_and_slow_reactions (r x u : ℝ) (hr : 0 < r) (hx : 0 < x) (hne : r - 1 ≠ 0) (hne1 : 1 / r - 1 ≠ 0)
    (eu : u = r / (r - 1) * (exp (-x) - exp ((-r) * x))) :
    r * (1 / r / (1 / r - 1) * (exp (-(r * x)) - exp ((-(1 / r)) * (r * x)))) = u := by
  subst eu
  grind

/-- For positive r ≠ 1, at the end w > 0 of a record, the heat fraction u(w;r) stored in the sensor and the unreleased fraction exp(−r·w) add up to Rw = (r·exp(−w) − exp(−r·w))/(r−1). -/
theorem stored_plus_unreleased_heat_fraction_closed_form (r w Rw : ℝ) (hr : 0 < r) (hw : 0 < w) (hne : r - 1 ≠ 0)
    (eRw : Rw = (r * exp (-w) - exp ((-r) * w)) / (r - 1)) :
    r / (r - 1) * (exp (-w) - exp ((-r) * w)) + exp ((-r) * w) = Rw := by
  subst eRw
  field_simp
  ring

end TemperatureTraceOfAnAldCalorimeter
